import Mathlib

/-!
# Threshold shift of a DRAM transistor by a passing wordline across a depleted silicon wall

A DRAM transistor's access gate covers the near face of a fully depleted, uniformly p-doped silicon wall; a passing wordline covers the far face. The model is static and one-dimensional, in the depletion approximation.

L is the wall thickness, x the distance from the near surface, es the silicon permittivity, rho the magnitude of the acceptor charge density, and ua, ub the near and far surface potentials. Per unit area, Qs = rho·L, As = es/L, and A1, A2 are the access-gate and passing-gate insulator capacitances; d1, d2 are these insulators' thicknesses, eo their permittivity when equal. P is the near-surface potential at threshold, F1, F2 the respective flat-band voltages, U the passing-gate voltage. Beyond the depletion approximation, Qfar is the magnitude of the net mobile charge per area, weighted by x/L, and vth the thermal voltage. All variables are taken positive.
-/

open Real

namespace ThresholdShiftOfADramTransistor

/-- For the parabolic potential of the depleted wall, the displacement entering at the near surface equals (es/L)·(ua − ub) plus half the magnitude of the acceptor charge, rho·L/2. -/
theorem displacement_entering_near_surface (L es rho ua ub : ℝ) (hL : 0 < L) (hes : 0 < es) (hrho : 0 < rho) (hua : 0 < ua)
    (hub : 0 < ub) :
    (-es) * deriv (fun x ↦ ua + (ub - ua) * x / L - rho * x * (L - x) / (2 * es)) 0 = es / L * (ua - ub) + rho * L / 2 := by
  have hder : HasDerivAt (fun x ↦ ua + (ub - ua) * x / L - rho * x * (L - x) / (2 * es)) _ 0 :=
    ((((hasDerivAt_id' _).const_mul (ub - ua)).div_const L).const_add ua).fun_sub ((((hasDerivAt_id' _).const_mul rho).fun_mul ((hasDerivAt_id' _).const_sub L)).div_const (2 * es))
  rw [hder.deriv]
  field_simp
  ring

/-- For the parabolic potential of the depleted wall, the displacement entering at the far surface equals (es/L)·(ub − ua) plus half the magnitude of the acceptor charge, rho·L/2. -/
theorem displacement_entering_far_surface (L es rho ua ub : ℝ) (hL : 0 < L) (hes : 0 < es) (hrho : 0 < rho) (hua : 0 < ua)
    (hub : 0 < ub) :
    es * deriv (fun x ↦ ua + (ub - ua) * x / L - rho * x * (L - x) / (2 * es)) L = es / L * (ub - ua) + rho * L / 2 := by
  have hder : HasDerivAt (fun x ↦ ua + (ub - ua) * x / L - rho * x * (L - x) / (2 * es)) _ L :=
    ((((hasDerivAt_id' _).const_mul (ub - ua)).div_const L).const_add ua).fun_sub ((((hasDerivAt_id' _).const_mul rho).fun_mul ((hasDerivAt_id' _).const_sub L)).div_const (2 * es))
  rw [hder.deriv]
  field_simp
  ring

/-- With the far surface at zero potential, the parabolic potential in the wall factorizes as (1 − x/L)·(ua − rho·L·x/(2·es)). -/
theorem potential_factorizes_for_zero_far_surface_potential (x L es rho ua : ℝ) (hx : 0 < x) (hL : 0 < L) (hes : 0 < es) (hrho : 0 < rho)
    (hua : 0 < ua) :
    ua + (0 - ua) * x / L - rho * x * (L - x) / (2 * es) = (1 - x / L) * (ua - rho * L * x / (2 * es)) := by
  field_simp
  ring

/-- The threshold voltage for a depleted far surface has the derivative −k₀ with respect to the passing-gate voltage U, where k₀ = As·A2/(A1·(As + A2)) is the coupling coefficient. -/
theorem threshold_slope_for_depleted_far_surface (A1 A2 As Qs P F1 F2 U : ℝ) (hA1 : 0 < A1) (hA2 : 0 < A2) (hAs : 0 < As) (hQs : 0 < Qs)
    (hP : 0 < P) (hF1 : 0 < F1) (hF2 : 0 < F2) (hU : 0 < U) :
    deriv (fun U ↦ F1 + P + Qs / (2 * A1) + As / A1 * (P - (A2 * (U - F2) + As * P - Qs / 2) / (As + A2))) U = (-As) * A2 / (A1 * (As + A2)) := by
  have hder : HasDerivAt (fun U ↦ F1 + P + Qs / (2 * A1) + As / A1 * (P - (A2 * (U - F2) + As * P - Qs / 2) / (As + A2))) _ U :=
    ((((((((hasDerivAt_id' _).sub_const F2).const_mul A2).add_const (As * P)).sub_const (Qs / 2)).div_const (As + A2)).const_sub P).const_mul (As / A1)).const_add (F1 + P + Qs / (2 * A1))
  rw [hder.deriv]
  field_simp

/-- If both insulators have the permittivity eo, the coupling coefficient k₀ equals d1/(d2 + (eo/es)·L). -/
theorem coupling_as_thickness_ratio_for_equal_insulator_permittivities (L es eo d1 d2 : ℝ) (hL : 0 < L) (hes : 0 < es) (heo : 0 < eo) (hd1 : 0 < d1)
    (hd2 : 0 < d2) :
    es / L * (eo / d2) / (eo / d1 * (es / L + eo / d2)) = d1 / (d2 + eo / es * L) := by
  field_simp

/-- At the passing-gate voltage F2 − (As/A2)·P + Qs/(2·A2), the onset of accumulation, the far-surface potential at threshold is zero: adding it to P gives P. -/
theorem far_surface_potential_vanishes_at_accumulation_onset (A2 As Qs P F2 : ℝ) (hA2 : 0 < A2) (hAs : 0 < As) (hQs : 0 < Qs) (hP : 0 < P)
    (hF2 : 0 < F2) :
    P + (A2 * (F2 - As / A2 * P + Qs / (2 * A2) - F2) + As * P - Qs / 2) / (As + A2) = P := by
  field_simp
  ring

/-- At the passing-gate voltage F2 + P + Qs/(2·A2), the onset of inversion, the far-surface potential at threshold equals P. -/
theorem far_surface_potential_reaches_threshold_value_at_inversion_onset (A2 As Qs P F2 : ℝ) (hA2 : 0 < A2) (hAs : 0 < As) (hQs : 0 < Qs) (hP : 0 < P)
    (hF2 : 0 < F2) :
    (A2 * (F2 + P + Qs / (2 * A2) - F2) + As * P - Qs / 2) / (As + A2) = P := by
  field_simp
  ring

/-- The linear threshold law for a depleted far surface, evaluated at the passing-gate voltage where that surface begins to accumulate, gives F1 + (1 + As/A1)·P + Qs/(2·A1). -/
theorem threshold_at_accumulation_onset (A1 A2 As Qs P F1 F2 : ℝ) (hA1 : 0 < A1) (hA2 : 0 < A2) (hAs : 0 < As) (hQs : 0 < Qs)
    (hP : 0 < P) (hF1 : 0 < F1) (hF2 : 0 < F2) :
    F1 + P + Qs / (2 * A1) * (1 + As / (As + A2)) - As * A2 / (A1 * (As + A2)) * (F2 - As / A2 * P + Qs / (2 * A2) - F2 - P) = F1 + (1 + As / A1) * P + Qs / (2 * A1) := by
  field_simp
  ring

/-- The linear threshold law for a depleted far surface, evaluated at the passing-gate voltage where that surface begins to invert, gives F1 + P + Qs/(2·A1). -/
theorem threshold_at_inversion_onset (A1 A2 As Qs P F1 F2 : ℝ) (hA1 : 0 < A1) (hA2 : 0 < A2) (hAs : 0 < As) (hQs : 0 < Qs)
    (hP : 0 < P) (hF1 : 0 < F1) (hF2 : 0 < F2) :
    F1 + P + Qs / (2 * A1) * (1 + As / (As + A2)) - As * A2 / (A1 * (As + A2)) * (F2 + P + Qs / (2 * A2) - F2 - P) = F1 + P + Qs / (2 * A1) := by
  field_simp
  ring

/-- The expression As·A2/(A1·(As + A2 + Qfar/vth)) for the upper bound on the coupling with mobile carriers, divided by the depleted-wall coupling k₀, equals 1/(1 + Qfar/((As + A2)·vth)). -/
theorem ratio_of_screened_coupling_bound_to_depleted_coupling (A1 A2 As Qfar vth : ℝ) (hA1 : 0 < A1) (hA2 : 0 < A2) (hAs : 0 < As) (hQfar : 0 < Qfar)
    (hvth : 0 < vth) :
    As * A2 / (A1 * (As + A2 + Qfar / vth)) / (As * A2 / (A1 * (As + A2))) = 1 / (1 + Qfar / ((As + A2) * vth)) := by
  field_simp

end ThresholdShiftOfADramTransistor
